import Mathlib

/-!
# Current-carrying BCS state: Doppler shift and flow velocity on the gapless branch

A clean BCS superconductor with an isotropic, three-dimensional parabolic band is at zero temperature and weak coupling. Electrons pair in orbitals q + k and q − k, giving the uniform superfluid velocity v_s = ħq/m. Here kk and qq are the lengths of k and q, ct is the cosine of the angle between them, mm is the electron mass m, and hb is ħ.

Let p_F be the Fermi momentum, Δ the pair potential, Δ₀ its value at rest, and w = p_F v_s. Pairs begin to break at v_d = Δ₀/p_F. The gapless paired solution above v_d is parametrised by s = √(1 − Δ²/w²), with 0 < s < 1. The symbol ws denotes the ratio w/Δ₀ = v_s/v_d. The gap equation gives ws = exp(s)/(1 + s), which is taken as a premise.
-/

open Real

namespace CurrentCarryingBcsStateDopplerShift

/-- For k at an acute angle θ to the flow, the kinetic energy of the orbital q + k, written in components along and across the flow, equals ħ²k²/2m + m v_s²/2 + ħk v_s cos θ, with v_s = ħq/m. The last term is the Doppler shift. -/
theorem kinetic_energy_splits_into_rest_flow_and_doppler_terms (kk qq mm hb ct : ℝ) (hkk : 0 < kk) (hqq : 0 < qq) (hmm : 0 < mm) (hhb : 0 < hb)
    (hct : 0 < ct) :
    hb ^ 2 * ((qq + kk * ct) ^ 2 + kk ^ 2 * (1 - ct ^ 2)) / (2 * mm) = hb ^ 2 * kk ^ 2 / (2 * mm) + mm * (hb * qq / mm) ^ 2 / 2 + hb * kk * ct * (hb * qq / mm) := by
  field_simp
  ring

/-- For s > 0, the reduced velocity v_s/v_d = exp(s)/(1 + s) has the logarithmic derivative s/(1 + s) with respect to s. -/
theorem log_derivative_of_velocity_on_gapless_branch (s ws : ℝ) (hs : 0 < s) (ews : ws = exp s / (1 + s)) :
    deriv (fun s ↦ exp s / (1 + s)) s / ws = s / (1 + s) := by
  subst ews
  have hder : HasDerivAt (fun s ↦ exp s / (1 + s)) _ s :=
    (hasDerivAt_id' _).exp.fun_div ((hasDerivAt_id' _).const_add 1) (by positivity)
  rw [hder.deriv]
  field_simp
  ring

end CurrentCarryingBcsStateDopplerShift
